import Mathlib

/-!
# Dissociation of pure hydrogen sulfide: mole fractions and the equilibrium polynomial

Pure hydrogen sulfide dissociates in a closed vessel according to H₂S ⇌ H₂ + ½ S₂. The gas is an ideal mixture of H₂S, H₂ and S₂ at uniform temperature and in equilibrium; nothing condenses, and the wall exchanges no hydrogen or sulfur with the gas. The symbol x is the fraction of the initial H₂S that has dissociated, and yA, yH and yS are the mole fractions of H₂S, H₂ and S₂ in the resulting mixture. With K the equilibrium constant of the reaction as written, P the total pressure after dissociation and P° the standard pressure, the equilibrium law is K² = (P/P°) x³ / ((1 − x)²(2 + x)).
-/

open Real

namespace DissociationOfPureHydrogenSulfideMole

/-- The mole fractions of H₂S, H₂ and S₂, expressed by the dissociated fraction x, add up to 1. -/
theorem mole_fractions_sum_to_one (x yA yH yS : ℝ) (hx : 0 < x) (eyA : yA = 2 * (1 - x) / (2 + x))
    (eyH : yH = 2 * x / (2 + x)) (eyS : yS = x / (2 + x)) :
    yA + yH + yS = 1 := by
  subst eyS eyH eyA
  field_simp
  ring

/-- The denominator (1 − x)²(2 + x) of the equilibrium law, multiplied out, is 2 − 3x + x³. -/
theorem equilibrium_denominator_expansion (x : ℝ) (hx : 0 < x) :
    (1 - x) ^ 2 * (2 + x) = 2 - 3 * x + x ^ 3 := by
  ring

end DissociationOfPureHydrogenSulfideMole
